import Mathlib

/-!
# Third-harmonic error in four-cell grating overlay measurement

Four stacked-grating cells of pitch P, biased by 0, P/4, P/2, 3P/4, give signals A₀,…,A₃. The phase th = 2π·overlay/P is estimated as atan2(A₀−A₂, A₁−A₃). The response's odd harmonics are K₁sin(ψ)+K₃sin(3ψ), with ψ = 2π·displacement/P, K₁>0, rr = K₃/K₁ and |rr|<1. The phase error is then arctan(rr·sin(4·th)/(1−rr·cos(4·th))), and the estimate's slope is (1+2·rr·cos(4·th)−3·rr²)/(1−2·rr·cos(4·th)+rr²).

A scalar model treats the gratings as thin masks with slits of width P/3, lit normally and separated by a spacer carrying orders −2 to 2. The signal is an offset plus the intensity of order −1 minus that of order +1. Here u = √3/(2π) is a mask's first Fourier coefficient, al = φ₀−φ₁ and ga = φ₁−φ₂, where φₘ is the phase order m gains in the spacer. K1f and K3f are the model's K₁ and K₃, taken as given; rfun is the closed form of their ratio.
-/

open Real

namespace ThirdHarmonicErrorInFourCell

/-- At fixed overlay phase th, the derivative of the phase error with respect to the harmonic ratio rr, taken at rr = 0, is sin(4·th). -/
theorem phase_error_first_order_coefficient (th : ℝ) (hne : 1 - 0 * cos (4 * th) ≠ 0) :
    deriv (fun rr ↦ arctan (rr * sin (4 * th) / (1 - rr * cos (4 * th)))) 0 = sin (4 * th) := by
  have hder : HasDerivAt (fun rr ↦ arctan (rr * sin (4 * th) / (1 - rr * cos (4 * th)))) _ 0 :=
    (((hasDerivAt_id' _).mul_const (sin (4 * th))).fun_div (((hasDerivAt_id' _).mul_const (cos (4 * th))).const_sub 1) (by positivity)).arctan
  rw [hder.deriv]
  ring

/-- For rr > 0, the expression 1 − 2·rr − 3·rr², which is the numerator of the estimate's slope where cos(4·th) = −1, equals (1 − 3·rr)(1 + rr). -/
theorem slope_numerator_factors_at_cos_neg_one (rr : ℝ) (hrr : 0 < rr) :
    1 - 2 * rr - 3 * rr ^ 2 = (1 - 3 * rr) * (1 + rr) := by
  ring

/-- Given the two-mask model's expressions for K1f and K3f, with K1f nonzero, the ratio K3f/K1f equals 9u²·sin(ga) / (2[(2 − 3u)·sin(al) + 3u·sin(ga)]). -/
theorem two_mask_third_to_first_harmonic_ratio (al ga u K1f K3f rfun : ℝ) (hne : 2 * ((2 - 3 * u) * sin al + 3 * u * sin ga) ≠ 0)
    (hne1 : K1f ≠ 0) (eu : u = √3 / (2 * π))
    (eK1f : K1f = 2 * u ^ 2 / 9 * ((2 - 3 * u) * sin al + 3 * u * sin ga))
    (eK3f : K3f = u ^ 4 * sin ga)
    (erfun : rfun = 9 * u ^ 2 * sin ga / (2 * ((2 - 3 * u) * sin al + 3 * u * sin ga))) :
    K3f / K1f = rfun := by
  subst erfun eK3f eK1f eu
  field_simp

end ThirdHarmonicErrorInFourCell
